import Mathlib

/-!
# Acceptor ionisation and band bending in a p-type semiconductor

A uniform p-type semiconductor in equilibrium has a neutral bulk, holes that obey Boltzmann statistics, and independent acceptors of density N with one level that follows the bands. The potential u is measured from the bulk in units of kT/q, and positive u lowers the electron energies. The ratio of neutral to ionised acceptors is b in the bulk and b·exp(−u) at potential u.

In the first integral of Poisson's equation, the acceptors contribute N·kT·log((b + exp u)/(b + 1)) to the field energy density at potential u.

The second theorem concerns the depletion limit: electrons are negligible throughout, and at the surface holes are negligible and nearly all acceptors are ionised. Then log(1 + b) + 1/(1 + b) − 1 is the extra surface potential, in units of kT/q, needed for the same depletion charge as with complete ionisation everywhere (b = 0) at equal N.
-/

open Real

namespace AcceptorIonisationAndBandBendingIn

/-- For positive u and b, the derivative with respect to u of the acceptor term log((b + exp u)/(b + 1)) is the ionised fraction of the acceptors at potential u. -/
theorem deriv_acceptor_term_eq_ionised_fraction (u b : ℝ) (hu : 0 < u) (hb : 0 < b) :
    deriv (fun u ↦ log ((b + exp u) / (b + 1))) u = 1 / (1 + b * exp (-u)) := by
  have hder : HasDerivAt (fun u ↦ log ((b + exp u) / (b + 1))) _ u :=
    (((hasDerivAt_id' _).exp.const_add b).div_const (b + 1)).log (by positivity)
  rw [hder.deriv]
  simp only [Real.exp_add, Real.exp_sub, Real.exp_neg]
  field_simp
  ring

/-- For Boltzmann holes in the depletion limit, the extra surface potential relative to complete ionisation at equal depletion charge, in units of kT/q, has the derivative b/(1 + b)² with respect to b, for positive b. -/
theorem deriv_extra_surface_potential_depletion (b : ℝ) (hb : 0 < b) :
    deriv (fun b ↦ log (1 + b) + 1 / (1 + b) - 1) b = b / (1 + b) ^ 2 := by
  have hder : HasDerivAt (fun b ↦ log (1 + b) + 1 / (1 + b) - 1) _ b :=
    ((((hasDerivAt_id' _).const_add 1).log (by positivity)).fun_add ((hasDerivAt_const _ 1).fun_div ((hasDerivAt_id' _).const_add 1) (by positivity))).sub_const 1
  rw [hder.deriv]
  field_simp
  ring

end AcceptorIonisationAndBandBendingIn
